import Mathlib

/-!
# Kosterlitz flow of the stiffness of an easy-plane layer near T_c

A square easy-plane magnetic layer of side L lies near its Berezinskii–Kosterlitz–Thouless temperature T_c. With stiffness ρ_s, temperature T and k_B = 1, put u = πρ_s/T − 2, so that κ = ρ_s/T = (2 + u)/π. Let y be the scaled vortex fugacity. The premises are Kosterlitz's flow equations to leading order in small u and y,

du/dl = −y², dy/dl = −uy.

The variable l = ln(L/L₀) is the logarithm of the side length in units of a reference length L₀. The flow conserves C = u² − y², taken positive below T_c, zero at T_c and negative above it. The parameter s is √|C|. The solutions considered are u = 1/l at T_c, u = s coth(sl) below T_c and u = s cot(sl) above T_c. In the theorems, log is the natural logarithm.
-/

open Real

namespace KosterlitzFlowOfTheStiffnessOf

/-- For l > 0, the derivative of 1/l with respect to l is −(1/l)². This is the flow equation du/dl = −y² for the solution u = y = 1/l at T_c. -/
theorem critical_solution_satisfies_flow (l : ℝ) (hl : 0 < l) :
    deriv (fun l ↦ 1 / l) l = -(1 / l) ^ 2 := by
  have hder : HasDerivAt (fun l ↦ 1 / l) _ l :=
    (hasDerivAt_const _ 1).fun_div (hasDerivAt_id' _) (by positivity)
  rw [hder.deriv]
  ring

/-- At T_c, where κ = (2 + 1/l)/π with l > 0, doubling the side of the square takes l to l + ln 2 and changes κ by −ln 2/[πl(l + ln 2)]. -/
theorem kappa_change_on_doubling_side_at_critical_temperature (l : ℝ) (hl : 0 < l) (hne : l + log 2 ≠ 0) (hne1 : π * l * (l + log 2) ≠ 0) :
    (2 + 1 / (l + log 2)) / π - (2 + 1 / l) / π = (-log 2) / (π * l * (l + log 2)) := by
  field_simp
  ring

/-- For l > 0 and s > 0, the fugacity y = s/sinh(sl) satisfies dy/dl = −uy with u = s coth(sl), the form of u below T_c. -/
theorem cold_side_solution_satisfies_fugacity_flow (l s : ℝ) (hl : 0 < l) (hs : 0 < s) :
    deriv (fun l ↦ s / sinh (s * l)) l = (-(s * cosh (s * l) / sinh (s * l))) * (s / sinh (s * l)) := by
  have hder : HasDerivAt (fun l ↦ s / sinh (s * l)) _ l :=
    (hasDerivAt_const _ s).fun_div ((hasDerivAt_id' _).const_mul s).sinh (by positivity)
  rw [hder.deriv]
  ring

/-- For l > 0, s > 0 and sin(sl) ≠ 0, the fugacity y = s/sin(sl) satisfies dy/dl = −uy with u = s cot(sl), the form of u above T_c. -/
theorem warm_side_solution_satisfies_fugacity_flow (l s : ℝ) (hl : 0 < l) (hs : 0 < s) (hne : sin (s * l) ≠ 0) :
    deriv (fun l ↦ s / sin (s * l)) l = (-(s * cos (s * l) / sin (s * l))) * (s / sin (s * l)) := by
  have hder : HasDerivAt (fun l ↦ s / sin (s * l)) _ l :=
    (hasDerivAt_const _ s).fun_div ((hasDerivAt_id' _).const_mul s).sin hne
  rw [hder.deriv]
  ring

end KosterlitzFlowOfTheStiffnessOf
